import Mathlib

/-!
# Bloch vector of a 2s–2p electron coupled to a charge on two sites

A uniform field mixes a hydrogenic electron's degenerate 2s and 2p₀ states. A nearby charge, equally superposed over two sites without tunnelling, makes the angular beat frequency w+d or w−d, depending on its site. Thus w is the mean angular frequency, d is half the difference, and t is time; all three are assumed positive.

The electron starts in 2s. In the basis (2s, −2p₀), the two sites give the Bloch vectors (0, −sin((w±d)·t), cos((w±d)·t)). Their average is the electron's Bloch vector r = cos(d·t)(0, −sin(w·t), cos(w·t)). Half their difference is the correlation vector s = −sin(d·t)(0, cos(w·t), sin(w·t)).

Tracing the pair's von Neumann equation over the charge gives ṙ = w x̂×r + d x̂×s, where x̂ is the unit vector along x and the dot denotes the time derivative. The theorems check its y and z components for these vectors.
-/

open Real

namespace BlochVectorOfASP

/-- The time derivative of the Bloch component r_y = −cos(d·t) sin(w·t) is −w cos(d·t) cos(w·t) + d sin(d·t) sin(w·t), which is −w r_z − d s_z. -/
theorem bloch_y_time_derivative (t w d : ℝ) (ht : 0 < t) (hw : 0 < w) (hd : 0 < d) :
    deriv (fun t ↦ (-cos (d * t)) * sin (w * t)) t = (-w) * cos (d * t) * cos (w * t) + d * sin (d * t) * sin (w * t) := by
  have hder : HasDerivAt (fun t ↦ (-cos (d * t)) * sin (w * t)) _ t :=
    ((hasDerivAt_id' _).const_mul d).cos.fun_neg.fun_mul ((hasDerivAt_id' _).const_mul w).sin
  rw [hder.deriv]
  ring

/-- The time derivative of the Bloch component r_z = cos(d·t) cos(w·t) is −w cos(d·t) sin(w·t) − d sin(d·t) cos(w·t), which is w r_y + d s_y. -/
theorem bloch_z_time_derivative (t w d : ℝ) (ht : 0 < t) (hw : 0 < w) (hd : 0 < d) :
    deriv (fun t ↦ cos (d * t) * cos (w * t)) t = (-w) * cos (d * t) * sin (w * t) - d * sin (d * t) * cos (w * t) := by
  have hder : HasDerivAt (fun t ↦ cos (d * t) * cos (w * t)) _ t :=
    ((hasDerivAt_id' _).const_mul d).cos.fun_mul ((hasDerivAt_id' _).const_mul w).cos
  rw [hder.deriv]
  ring

end BlochVectorOfASP
